import Mathlib

/-!
# Response of CdTe growth to temperature, Cd supply and Te₂ pressure in a two-resistance model

CdTe grows by Cd(g) + ½Te₂(g) ⇌ CdTe(s) from an ideal, isothermal gas in steady state. Cd diffuses through a film (coefficient h) and is incorporated at the surface (coefficient k). The flux is taken as J = (p_b − p_eq)/(RT(1/h + 1/k)), with p_b the bulk and p_eq the equilibrium Cd pressure. The dissociation enthalpy ΔH is constant.

Subscript 0 marks a base state. Gas speed, total pressure, sticking coefficient, p_b, surface Te₂ pressure and temperature, divided by their base values, are xu, xP, xg, xb, xe and t. The constants are Av = k₀/h₀, Th = ΔH/(RT₀) and Sv = p_b,0/p_eq,0. Further, Es = p_eq/p_eq,0, Hs = h/h₀, Ks = k/h₀, Js = J·RT₀/(h₀·p_eq,0), and ws = p_eq/(p_b − p_eq) is the inverse bulk supersaturation. The model's expressions for Es, Hs, Ks and Js enter as hypotheses.
-/

open Real

namespace ResponseOfCdteGrowthToTemperature

/-- At fixed Te₂ pressure, the logarithmic derivative of the equilibrium Cd pressure with respect to temperature is ∂ln p_eq/∂ln T = Th/t = ΔH/(RT). -/
theorem equilibrium_pressure_temperature_exponent (xe t Th Es : ℝ) (hxe : 0 < xe) (ht : 0 < t) (hTh : 0 < Th)
    (eEs : Es = exp (Th * (1 - 1 / t)) / √xe) :
    t * deriv (fun t ↦ exp (Th * (1 - 1 / t)) / √xe) t / Es = Th / t := by
  subst eEs
  have hder : HasDerivAt (fun t ↦ exp (Th * (1 - 1 / t)) / √xe) _ t :=
    ((((hasDerivAt_const _ 1).fun_div (hasDerivAt_id' _) (by positivity)).const_sub 1).const_mul Th).exp.div_const (√xe)
  rw [hder.deriv]
  field_simp
  ring

/-- For nonzero flux, with the other five conditions fixed, the logarithmic derivative of the flux with respect to the bulk Cd pressure is ∂ln J/∂ln p_b = 1 + ws. -/
theorem flux_cd_pressure_exponent (xu xP xg xb xe t Av Th Sv Es Hs Ks Js ws : ℝ) (hxu : 0 < xu) (hxP : 0 < xP)
    (hxg : 0 < xg) (hxb : 0 < xb) (hxe : 0 < xe) (ht : 0 < t) (hAv : 0 < Av) (hTh : 0 < Th)
    (hSv : 0 < Sv) (hne : Sv * xb - Es ≠ 0) (hne1 : Js ≠ 0)
    (eEs : Es = exp (Th * (1 - 1 / t)) / √xe) (eHs : Hs = √(xu * (√t) ^ 3 / xP))
    (eKs : Ks = Av * xg * √t) (eJs : Js = (Sv * xb - Es) / (t * (1 / Hs + 1 / Ks)))
    (ews : ws = Es / (Sv * xb - Es)) :
    xb * deriv (fun xb ↦ (Sv * xb - exp (Th * (1 - 1 / t)) / √xe) / (t * (1 / √(xu * (√t) ^ 3 / xP) + 1 / (Av * xg * √t)))) xb / Js = 1 + ws := by
  subst ews eJs eKs eHs eEs
  have hder : HasDerivAt (fun xb ↦ (Sv * xb - exp (Th * (1 - 1 / t)) / √xe) / (t * (1 / √(xu * (√t) ^ 3 / xP) + 1 / (Av * xg * √t)))) _ xb :=
    (((hasDerivAt_id' _).const_mul Sv).sub_const (exp (Th * (1 - 1 / t)) / √xe)).div_const (t * (1 / √(xu * (√t) ^ 3 / xP) + 1 / (Av * xg * √t)))
  rw [hder.deriv]
  grind

/-- For nonzero flux, with the other five conditions fixed, the logarithmic derivative of the flux with respect to the surface Te₂ pressure is ∂ln J/∂ln xe = ws/2. -/
theorem flux_te2_pressure_exponent (xu xP xg xb xe t Av Th Sv Es Hs Ks Js ws : ℝ) (hxu : 0 < xu) (hxP : 0 < xP)
    (hxg : 0 < xg) (hxb : 0 < xb) (hxe : 0 < xe) (ht : 0 < t) (hAv : 0 < Av) (hTh : 0 < Th)
    (hSv : 0 < Sv) (hne : Sv * xb - Es ≠ 0) (hne1 : Js ≠ 0)
    (eEs : Es = exp (Th * (1 - 1 / t)) / √xe) (eHs : Hs = √(xu * (√t) ^ 3 / xP))
    (eKs : Ks = Av * xg * √t) (eJs : Js = (Sv * xb - Es) / (t * (1 / Hs + 1 / Ks)))
    (ews : ws = Es / (Sv * xb - Es)) :
    xe * deriv (fun xe ↦ (Sv * xb - exp (Th * (1 - 1 / t)) / √xe) / (t * (1 / √(xu * (√t) ^ 3 / xP) + 1 / (Av * xg * √t)))) xe / Js = ws / 2 := by
  subst ews eJs eKs eHs eEs
  have hder : HasDerivAt (fun xe ↦ (Sv * xb - exp (Th * (1 - 1 / t)) / √xe) / (t * (1 / √(xu * (√t) ^ 3 / xP) + 1 / (Av * xg * √t)))) _ xe :=
    (((hasDerivAt_const _ (exp (Th * (1 - 1 / t)))).fun_div ((hasDerivAt_id' _).sqrt (by positivity)) (by positivity)).const_sub (Sv * xb)).div_const (t * (1 / √(xu * (√t) ^ 3 / xP) + 1 / (Av * xg * √t)))
  rw [hder.deriv]
  field_simp
  rw [Real.sq_sqrt (by positivity)]
  ring

end ResponseOfCdteGrowthToTemperature
